import Mathlib

/-!
# Backscatter yield in Archard's diffusion-sphere model

Electrons enter a flat substrate along the normal, each with total path length R. Each runs straight to a depth d, 0 < d < R, turns once into a random direction (all equally likely), then runs straight until it leaves through the surface or has used up its path. The backscatter yield η is the fraction of incident electrons that leave.

The symbol q is the ratio d/R of turning depth to total path length. For q < 1/2 the model gives η = (1 − 2q)/(2(1 − q)); for q ≥ 1/2 the yield is zero. The symbol Z is the atomic number of the substrate, treated as a real number. The depth rule q = 40/(7Z) is assumed, so q < 1/2 corresponds to Z > 80/7. The theorems are algebraic rewritings of the yield expression, which they take as given.
-/

open Real

namespace BackscatterYieldInArchardSDiffusion

/-- For a positive depth ratio q ≠ 1, the yield expression (1 − 2q)/(2(1 − q)) equals 1 − 1/(2(1 − q)). -/
theorem yield_expression_eq_one_minus_reciprocal (q : ℝ) (hq : 0 < q) (hne : 2 * (1 - q) ≠ 0) :
    1 - 1 / (2 * (1 - q)) = (1 - 2 * q) / (2 * (1 - q)) := by
  grind

/-- Substituting the depth rule q = 40/(7Z) into the yield expression (1 − 2q)/(2(1 − q)) gives (7Z − 80)/(14Z − 80), for positive Z at which the denominators are nonzero. -/
theorem yield_expression_in_terms_of_atomic_number (Z : ℝ) (hZ : 0 < Z) (hne : 2 * (1 - 40 / (7 * Z)) ≠ 0) (hne1 : 14 * Z - 80 ≠ 0) :
    (1 - 2 * (40 / (7 * Z))) / (2 * (1 - 40 / (7 * Z))) = (7 * Z - 80) / (14 * Z - 80) := by
  grind

end BackscatterYieldInArchardSDiffusion
